import Mathlib

/-!
# Prewetting coexistence for an inverse-square and an exponential interface interaction

On the prewetting line, thin and thick adsorbed films coexist at a wall. Their grand potentials per area differ (thick minus thin) by −S + W(x) + ns·dm·(x−ls). Here S is the spreading coefficient, x the thick film's thickness, W the interaction of its two interfaces, ns the liquid minus vapour number density, dm the undersaturation (chemical potential at bulk coexistence minus its actual value), and ls the thin film's constant equivalent thickness (adsorption ns·ls). W and ns are assumed independent of dm. At coexistence the difference is minimal in x and zero, so ns·dm = −W′(x) and S = W(x) − W′(x)·(x−ls). Two interactions are considered: W = As/x², with amplitude As, and W = Bs·exp(−x/xis), with amplitude Bs and decay length xis. For the latter, with ls = 0, these conditions give x = xis·log(Bs/(ns·xis·dm)) and S = ns·xis·dm·(1+log(Bs/(ns·xis·dm))).
-/

open Real

namespace PrewettingCoexistenceForAnInverseSquare

/-- For W = As/x² and positive x, As and ls, the expression W(x) − W′(x)·(x − ls) for the spreading coefficient at coexistence equals (3·As/x²)·(1 − 2·ls/(3·x)). -/
theorem spreading_coefficient_inverse_square_tail_with_thin_film (x As ls : ℝ) (hx : 0 < x) (hAs : 0 < As) (hls : 0 < ls) :
    As / x ^ 2 - deriv (fun x ↦ As / x ^ 2) x * (x - ls) = 3 * As / x ^ 2 * (1 - 2 * ls / (3 * x)) := by
  have hder : HasDerivAt (fun x ↦ As / x ^ 2) _ x :=
    (hasDerivAt_const _ As).fun_div ((hasDerivAt_id' _).fun_pow 2) (by positivity)
  rw [hder.deriv]
  field_simp
  ring

/-- For the exponential interaction, with dm, ns, xis and Bs positive, the coexistence expression ns·xis·dm·(1 + log(Bs/(ns·xis·dm))) for the spreading coefficient has the derivative ns·xis·log(Bs/(ns·xis·dm)) with respect to the undersaturation dm. This is ns times the expression for the thick film's thickness. -/
theorem deriv_spreading_coefficient_wrt_undersaturation_exponential_tail (dm ns xis Bs : ℝ) (hdm : 0 < dm) (hns : 0 < ns) (hxis : 0 < xis) (hBs : 0 < Bs) :
    deriv (fun dm ↦ ns * xis * dm * (1 + log (Bs / (ns * xis * dm)))) dm = ns * xis * log (Bs / (ns * xis * dm)) := by
  have hder : HasDerivAt (fun dm ↦ ns * xis * dm * (1 + log (Bs / (ns * xis * dm)))) _ dm :=
    ((hasDerivAt_id' _).const_mul (ns * xis)).fun_mul ((((hasDerivAt_const _ Bs).fun_div ((hasDerivAt_id' _).const_mul (ns * xis)) (by positivity)).log (by positivity)).const_add 1)
  rw [hder.deriv]
  field_simp
  ring

end PrewettingCoexistenceForAnInverseSquare
